import Mathlib

/-!
# Selectivity of an inhibitor-controlled abrasive-free copper slurry

Copper dissolves at a rate proportional to the fraction of surface sites free of inhibitor. Sites are equivalent and independent. A free site is covered with frequency a (adsorption coefficient times inhibitor concentration); a covered site desorbs with frequency b. A pad wipes each site as a Poisson process of frequency w, instantly leaving it free and removing no copper. These frequencies are positive and constant; a and b are equal on wiped and unwiped areas.

Here t is time, th0 the initial covered fraction, K = a/b the inhibition strength, and mu = w/b the wiping strength. The stationary free fractions are f_s = b/(a+b) unwiped and f_p = (b+w)/(a+b+w) wiped. The selectivity S = f_p/f_s is the ratio of polish rate to static etch rate. The number eta is a chosen value of f_p, which equals S/(1+K), the share reached of the ceiling 1+K.
-/

open Real

namespace SelectivityOfAnInhibitorControlledAbrasive

/-- For th0 > 0 and t > 0, the coverage θ(t) = a/(a+b) + (th0 − a/(a+b))·exp(−(a+b)t) satisfies the adsorption–desorption equation dθ/dt = a(1−θ) − bθ. -/
theorem unwiped_coverage_solves_rate_equation (a b t th0 : ℝ) (ha : 0 < a) (hb : 0 < b) (ht : 0 < t) (hth0 : 0 < th0) :
    deriv (fun t ↦ a / (a + b) + (th0 - a / (a + b)) * exp ((-(a + b)) * t)) t = a * (1 - (a / (a + b) + (th0 - a / (a + b)) * exp ((-(a + b)) * t))) - b * (a / (a + b) + (th0 - a / (a + b)) * exp ((-(a + b)) * t)) := by
  have hder : HasDerivAt (fun t ↦ a / (a + b) + (th0 - a / (a + b)) * exp ((-(a + b)) * t)) _ t :=
    (((hasDerivAt_id' _).const_mul (-(a + b))).exp.const_mul (th0 - a / (a + b))).const_add (a / (a + b))
  rw [hder.deriv]
  field_simp
  ring

/-- At the Langmuir coverage a/(a+b) of the unwiped surface, the free fraction is 1/(1+K), with K = a/b. -/
theorem static_free_fraction_from_langmuir_coverage (a b : ℝ) (ha : 0 < a) (hb : 0 < b) :
    1 - a / (a + b) = 1 / (1 + a / b) := by
  field_simp
  ring

/-- At the free fraction f_p, adsorption on free sites balances desorption and wiping of covered sites: a·f_p = (b+w)(1−f_p). -/
theorem wiped_free_fraction_balances_covering_and_freeing (a b w : ℝ) (ha : 0 < a) (hb : 0 < b) (hw : 0 < w) :
    a * (b + w) / (a + b + w) = (b + w) * (1 - (b + w) / (a + b + w)) := by
  field_simp
  ring

/-- The static free fraction b/(a+b), plus the static coverage a/(a+b) multiplied by w/(a+b+w), equals the wiped free fraction f_p. -/
theorem static_free_fraction_plus_wiping_term_eq_wiped_free_fraction (a b w : ℝ) (ha : 0 < a) (hb : 0 < b) (hw : 0 < w) :
    b / (a + b) + a / (a + b) * w / (a + b + w) = (b + w) / (a + b + w) := by
  field_simp
  ring

/-- For t > 0, the free fraction f(t) = f_p − (f_p − f_s)·exp(−(a+b+w)t) satisfies the rate equation of the wiped surface, df/dt = b + w − (a+b+w)f. -/
theorem wiped_free_fraction_transient_solves_rate_equation (a b w t : ℝ) (ha : 0 < a) (hb : 0 < b) (hw : 0 < w) (ht : 0 < t) :
    deriv (fun t ↦ (b + w) / (a + b + w) - ((b + w) / (a + b + w) - b / (a + b)) * exp ((-(a + b + w)) * t)) t = b + w - (a + b + w) * ((b + w) / (a + b + w) - ((b + w) / (a + b + w) - b / (a + b)) * exp ((-(a + b + w)) * t)) := by
  have hder : HasDerivAt (fun t ↦ (b + w) / (a + b + w) - ((b + w) / (a + b + w) - b / (a + b)) * exp ((-(a + b + w)) * t)) _ t :=
    (((hasDerivAt_id' _).const_mul (-(a + b + w))).exp.const_mul ((b + w) / (a + b + w) - b / (a + b))).const_sub ((b + w) / (a + b + w))
  rw [hder.deriv]
  field_simp
  ring

/-- The selectivity f_p/f_s equals (b+w)(a+b)/(b(a+b+w)). -/
theorem selectivity_in_terms_of_frequencies (a b w : ℝ) (ha : 0 < a) (hb : 0 < b) (hw : 0 < w) :
    (b + w) / (a + b + w) / (b / (a + b)) = (b + w) * (a + b) / (b * (a + b + w)) := by
  field_simp

/-- With K = a/b and mu = w/b, the expression (1+K)(1+mu)/(1+K+mu) equals the selectivity written in terms of the frequencies. -/
theorem selectivity_in_dimensionless_form (a b w : ℝ) (ha : 0 < a) (hb : 0 < b) (hw : 0 < w) :
    (1 + a / b) * (1 + w / b) / (1 + a / b + w / b) = (b + w) * (a + b) / (b * (a + b + w)) := by
  field_simp
  ring

/-- The selectivity (1+K)(1+mu)/(1+K+mu) exceeds 1 by K·mu/(1+K+mu). -/
theorem selectivity_excess_over_one (K mu : ℝ) (hK : 0 < K) (hmu : 0 < mu) :
    (1 + K) * (1 + mu) / (1 + K + mu) = 1 + K * mu / (1 + K + mu) := by
  field_simp
  ring

/-- At fixed K, the derivative of the selectivity with respect to the wiping strength mu is K(1+K)/(1+K+mu)². -/
theorem selectivity_derivative_in_wiping_strength (K mu : ℝ) (hK : 0 < K) (hmu : 0 < mu) :
    deriv (fun mu ↦ (1 + K) * (1 + mu) / (1 + K + mu)) mu = K * (1 + K) / (1 + K + mu) ^ 2 := by
  have hder : HasDerivAt (fun mu ↦ (1 + K) * (1 + mu) / (1 + K + mu)) _ mu :=
    (((hasDerivAt_id' _).const_add 1).const_mul (1 + K)).fun_div ((hasDerivAt_id' _).const_add (1 + K)) (by positivity)
  rw [hder.deriv]
  ring

/-- The selectivity falls short of the ceiling 1+K by K(1+K)/(1+K+mu). -/
theorem selectivity_gap_to_inhibitor_ceiling (K mu : ℝ) (hK : 0 < K) (hmu : 0 < mu) :
    1 + K - (1 + K) * (1 + mu) / (1 + K + mu) = K * (1 + K) / (1 + K + mu) := by
  field_simp
  ring

/-- For positive K and eta, substituting mu = eta·K/(1−eta) − 1 into the wiped free fraction (1+mu)/(1+K+mu) gives eta, provided both denominators are nonzero. -/
theorem wiping_strength_for_given_share_of_ceiling (K eta : ℝ) (hK : 0 < K) (heta : 0 < eta) (hne : 1 + K + (eta * K / (1 - eta) - 1) ≠ 0)
    (hne1 : 1 - eta ≠ 0) :
    (1 + (eta * K / (1 - eta) - 1)) / (1 + K + (eta * K / (1 - eta) - 1)) = eta := by
  grind

/-- At fixed mu, the derivative of the selectivity with respect to the inhibition strength K is mu(1+mu)/(1+K+mu)². -/
theorem selectivity_derivative_in_inhibition_strength (K mu : ℝ) (hK : 0 < K) (hmu : 0 < mu) :
    deriv (fun K ↦ (1 + K) * (1 + mu) / (1 + K + mu)) K = mu * (1 + mu) / (1 + K + mu) ^ 2 := by
  have hder : HasDerivAt (fun K ↦ (1 + K) * (1 + mu) / (1 + K + mu)) _ K :=
    (((hasDerivAt_id' _).const_add 1).mul_const (1 + mu)).fun_div (((hasDerivAt_id' _).const_add 1).add_const mu) (by positivity)
  rw [hder.deriv]
  ring

end SelectivityOfAnInhibitorControlledAbrasive
